import Mathlib

/-!
# Heat capacity difference of an ideal gas, and a model crystal

Temperature is t, volume v and pressure p.

The ideal gas has amount n, gas constant Rg and constant molar heat capacity cg at constant volume. Its volume is Vg = n·Rg·t/p, and its entropy is n·cg·ln t + n·Rg·ln v up to a constant.

The model crystal is given by its Helmholtz energy F = B(v − v0)²/(2·v0) − a·B(t − t0)(v − v0) − c0·t(ln(t/t0) − 1). Here v0 is the volume at the reference temperature t0 and zero pressure, B the isothermal bulk modulus and a the volume expansion coefficient, both at v = v0, and c0 the heat capacity at constant volume. Sm is the crystal's entropy −∂F/∂t at constant v, and Vq its volume at t and p.

The last theorem concerns a cube with edge length exp(s·t), in units of the edge length at t = 0, where s is the constant linear expansion coefficient.
-/

open Real

namespace HeatCapacityDifferenceOfAnIdeal

/-- For the ideal gas with the given entropy, the heat capacity at constant pressure minus the heat capacity at constant volume is n·Rg. Each heat capacity is the temperature times the temperature derivative of the entropy. -/
theorem ideal_gas_heat_capacity_difference_from_entropy (t v p n Rg cg : ℝ) (ht : 0 < t) (hv : 0 < v) (hp : 0 < p) (hn : 0 < n) (hRg : 0 < Rg)
    (hcg : 0 < cg) :
    t * deriv (fun t ↦ n * cg * log t + n * Rg * log (n * Rg * t / p)) t - t * deriv (fun t ↦ n * cg * log t + n * Rg * log v) t = n * Rg := by
  have hder1 : HasDerivAt (fun t ↦ n * cg * log t + n * Rg * log (n * Rg * t / p)) _ t :=
    (((hasDerivAt_id' _).log (by positivity)).const_mul (n * cg)).fun_add (((((hasDerivAt_id' _).const_mul (n * Rg)).div_const p).log (by positivity)).const_mul (n * Rg))
  have hder2 : HasDerivAt (fun t ↦ n * cg * log t + n * Rg * log v) _ t :=
    (((hasDerivAt_id' _).log (by positivity)).const_mul (n * cg)).add_const (n * Rg * log v)
  rw [hder1.deriv, hder2.deriv]
  field_simp
  ring

/-- The entropy of the model crystal, obtained from its Helmholtz energy, is a·B(v − v0) + c0·ln(t/t0). -/
theorem crystal_entropy_from_helmholtz_energy (t v t0 v0 B c0 a Sm : ℝ) (ht : 0 < t) (hv : 0 < v) (ht0 : 0 < t0) (hv0 : 0 < v0)
    (hB : 0 < B) (hc0 : 0 < c0)
    (eSm : Sm = -deriv (fun t ↦ B * (v - v0) ^ 2 / (2 * v0) - a * B * (t - t0) * (v - v0) - c0 * t * (log (t / t0) - 1)) t) :
    Sm = a * B * (v - v0) + c0 * log (t / t0) := by
  subst eSm
  have hder : HasDerivAt (fun t ↦ B * (v - v0) ^ 2 / (2 * v0) - a * B * (t - t0) * (v - v0) - c0 * t * (log (t / t0) - 1)) _ t :=
    (((((hasDerivAt_id' _).sub_const t0).const_mul (a * B)).mul_const (v - v0)).const_sub (B * (v - v0) ^ 2 / (2 * v0))).fun_sub (((hasDerivAt_id' _).const_mul c0).fun_mul ((((hasDerivAt_id' _).div_const t0).log (by positivity)).sub_const 1))
  rw [hder.deriv]
  field_simp
  ring

/-- At the volume v0(1 + a(t − t0) − p/B), the negative volume derivative of the model crystal's Helmholtz energy at constant temperature equals the pressure p. -/
theorem crystal_pressure_at_equation_of_state_volume (t t0 v0 B c0 p a Vq : ℝ) (ht : 0 < t) (ht0 : 0 < t0) (hv0 : 0 < v0) (hB : 0 < B)
    (hc0 : 0 < c0) (hp : 0 < p) (eVq : Vq = v0 * (1 + a * (t - t0) - p / B)) :
    -deriv (fun v ↦ B * (v - v0) ^ 2 / (2 * v0) - a * B * (t - t0) * (v - v0) - c0 * t * (log (t / t0) - 1)) Vq = p := by
  subst eVq
  have hder : HasDerivAt (fun v ↦ B * (v - v0) ^ 2 / (2 * v0) - a * B * (t - t0) * (v - v0) - c0 * t * (log (t / t0) - 1)) _ (v0 * (1 + a * (t - t0) - p / B)) :=
    ((((((hasDerivAt_id' _).sub_const v0).fun_pow 2).const_mul B).div_const (2 * v0)).fun_sub (((hasDerivAt_id' _).sub_const v0).const_mul (a * B * (t - t0)))).sub_const (c0 * t * (log (t / t0) - 1))
  rw [hder.deriv]
  grind

/-- For a cube whose edge length grows as exp(s·t), the volume expansion coefficient is three times the linear expansion coefficient s. -/
theorem cube_volume_expansion_eq_three_times_linear (t s : ℝ) (ht : 0 < t) (hs : 0 < s) :
    deriv (fun t ↦ (exp (s * t)) ^ 3) t / (exp (s * t)) ^ 3 = 3 * s := by
  have hder : HasDerivAt (fun t ↦ (exp (s * t)) ^ 3) _ t :=
    ((hasDerivAt_id' _).const_mul s).exp.fun_pow 3
  rw [hder.deriv]
  field_simp
  ring

end HeatCapacityDifferenceOfAnIdeal
